import Mathlib

/-!
# Hydrostatic tension in an embedded gold line after complete shear creep

A long gold line of radius a is bonded in an unbounded, isotropic, elastic matrix that fixes its axial strain; strains are small. After cooling, the unstressed line is too small by the linear mismatch strain t (expansion coefficient of line minus matrix, times temperature drop). Volume-conserving creep then removes all deviatoric stress in the line without forming voids, leaving hydrostatic tension.

Tension is positive. The line pulls on the interface with radial stress s; g is the matrix shear modulus and r the distance from the axis. The radial matrix displacement is taken as u(r) = −s·a²/(2·g·r).

In the last three theorems, line and matrix are isotropic with the same Young's modulus y, Poisson ratio n, bulk modulus bn and shear modulus gn. The model's expressions for the tension after creep and the mean stress before creep are taken as given.
-/

open Real

namespace HydrostaticTensionInAnEmbeddedGold

/-- For the displacement u(r) = −s·a²/(2·g·r), the radial stress 2·g·du/dr in the matrix equals s·a²/r². -/
theorem matrix_radial_stress_from_displacement (r a s g : ℝ) (hr : 0 < r) (ha : 0 < a) (hs : 0 < s) (hg : 0 < g) :
    2 * g * deriv (fun r ↦ (-s) * a ^ 2 / (2 * g * r)) r = s * a ^ 2 / r ^ 2 := by
  have hder : HasDerivAt (fun r ↦ (-s) * a ^ 2 / (2 * g * r)) _ r :=
    (hasDerivAt_const _ ((-s) * a ^ 2)).fun_div ((hasDerivAt_id' _).const_mul (2 * g)) (by positivity)
  rw [hder.deriv]
  field_simp
  ring

/-- The radial stress σrr = s·a²/r² and the hoop stress σθθ = 2·g·u/r in the matrix satisfy the equilibrium equation dσrr/dr + (σrr − σθθ)/r = 0. -/
theorem matrix_stresses_satisfy_radial_equilibrium (r a s g : ℝ) (hr : 0 < r) (ha : 0 < a) (hs : 0 < s) (hg : 0 < g) :
    deriv (fun r ↦ s * a ^ 2 / r ^ 2) r + (s * a ^ 2 / r ^ 2 - 2 * g * ((-s) * a ^ 2 / (2 * g * r)) / r) / r = 0 := by
  have hder : HasDerivAt (fun r ↦ s * a ^ 2 / r ^ 2) _ r :=
    (hasDerivAt_const _ (s * a ^ 2)).fun_div ((hasDerivAt_id' _).fun_pow 2) (by positivity)
  rw [hder.deriv]
  field_simp
  ring

/-- With bn = y/(3(1 − 2n)) and gn = y/(2(1 + n)) for both line and matrix, the tension after creep, 3·t·bn·gn/(bn + gn), equals 3·y·t/(5 − 4n). -/
theorem tension_after_creep_for_equal_elastic_constants (t y n bn gn : ℝ) (ht : 0 < t) (hy : 0 < y) (hn : 0 < n) (hne : 3 * (1 - 2 * n) ≠ 0)
    (hne1 : bn + gn ≠ 0) (hne2 : 5 - 4 * n ≠ 0) (ebn : bn = y / (3 * (1 - 2 * n)))
    (egn : gn = y / (2 * (1 + n))) :
    3 * t * bn * gn / (bn + gn) = 3 * y * t / (5 - 4 * n) := by
  subst egn ebn
  grind

/-- With bn = y/(3(1 − 2n)) and gn = y/(2(1 + n)) for both line and matrix, the mean stress in the line before creep, 3·t·bn·(gn + gn/3)/(bn + gn + gn/3), equals 2·y·t/(3(1 − n)). -/
theorem mean_stress_before_creep_for_equal_elastic_constants (t y n bn gn : ℝ) (ht : 0 < t) (hy : 0 < y) (hn : 0 < n) (hne : 3 * (1 - 2 * n) ≠ 0)
    (hne1 : bn + gn + gn / 3 ≠ 0) (hne2 : 3 * (1 - n) ≠ 0) (ebn : bn = y / (3 * (1 - 2 * n)))
    (egn : gn = y / (2 * (1 + n))) :
    3 * t * bn * (gn + gn / 3) / (bn + gn + gn / 3) = 2 * y * t / (3 * (1 - n)) := by
  subst egn ebn
  grind

/-- For equal elastic constants, the tension after creep, 3·y·t/(5 − 4n), divided by the mean stress before creep, 2·y·t/(3(1 − n)), equals 9(1 − n)/(2(5 − 4n)). -/
theorem ratio_of_tension_after_creep_to_initial_mean_stress (t y n : ℝ) (ht : 0 < t) (hy : 0 < y) (hn : 0 < n) (hne : 2 * y * t / (3 * (1 - n)) ≠ 0)
    (hne1 : 5 - 4 * n ≠ 0) (hne2 : 3 * (1 - n) ≠ 0) (hne3 : 2 * (5 - 4 * n) ≠ 0) :
    3 * y * t / (5 - 4 * n) / (2 * y * t / (3 * (1 - n))) = 9 * (1 - n) / (2 * (5 - 4 * n)) := by
  field_simp
  ring

end HydrostaticTensionInAnEmbeddedGold
